import Mathlib

/-!
# Differential recombination rate and ideality factor in the ABC model

The active layer of a diode below threshold is undoped, neutral and uniform, with equal electron and hole densities nn. Stimulated emission, reabsorption and thermal generation are left out. The recombination rate per volume is R(nn) = Ac·nn + Bc·nn² + Cc·nn³, with positive constants Ac for defects, Bc for spontaneous emission and Cc for Auger recombination. The symbol ee is a change in carrier density, added to nn.

For the ideality factor, every injected carrier pair recombines in the active layer, the carriers obey Boltzmann statistics, and temperature and band gap are constant. The local ideality factor m is defined by 1/m = (kT/q)·d ln J/dV, with current density J, junction voltage V without any series voltage drop, elementary charge q, Boltzmann constant k and temperature T. This gives m = 2(Ac + Bc·nn + Cc·nn²)/(Ac + 2Bc·nn + 3Cc·nn²).
-/

open Real

namespace DifferentialRecombinationRateAndIdealityFactor

/-- The recombination rate at density nn + ee, for a positive change ee, is the rate at nn plus a linear, a quadratic and a cubic term in ee. The coefficient of the linear term is Ac + 2Bc·nn + 3Cc·nn². -/
theorem recombination_rate_expansion (Ac Bc Cc nn ee : ℝ) (hAc : 0 < Ac) (hBc : 0 < Bc) (hCc : 0 < Cc) (hnn : 0 < nn)
    (hee : 0 < ee) :
    Ac * (nn + ee) + Bc * (nn + ee) ^ 2 + Cc * (nn + ee) ^ 3 = Ac * nn + Bc * nn ^ 2 + Cc * nn ^ 3 + (Ac + 2 * Bc * nn + 3 * Cc * nn ^ 2) * ee + (Bc + 3 * Cc * nn) * ee ^ 2 + Cc * ee ^ 3 := by
  ring

/-- The derivative of the recombination rate at density nn + ee with respect to ee, taken at ee = 0, is Ac + 2Bc·nn + 3Cc·nn². -/
theorem deriv_recombination_rate (Ac Bc Cc nn : ℝ) (hAc : 0 < Ac) (hBc : 0 < Bc) (hCc : 0 < Cc) (hnn : 0 < nn) :
    deriv (fun ee ↦ Ac * (nn + ee) + Bc * (nn + ee) ^ 2 + Cc * (nn + ee) ^ 3) 0 = Ac + 2 * Bc * nn + 3 * Cc * nn ^ 2 := by
  have hder : HasDerivAt (fun ee ↦ Ac * (nn + ee) + Bc * (nn + ee) ^ 2 + Cc * (nn + ee) ^ 3) _ 0 :=
    ((((hasDerivAt_id' _).const_add nn).const_mul Ac).fun_add ((((hasDerivAt_id' _).const_add nn).fun_pow 2).const_mul Bc)).fun_add ((((hasDerivAt_id' _).const_add nn).fun_pow 3).const_mul Cc)
  rw [hder.deriv]
  ring

/-- The expression for the local ideality factor, minus 1, equals Ac − Cc·nn² divided by Ac + 2Bc·nn + 3Cc·nn². -/
theorem ideality_factor_sub_one (Ac Bc Cc nn : ℝ) (hAc : 0 < Ac) (hBc : 0 < Bc) (hCc : 0 < Cc) (hnn : 0 < nn) :
    2 * (Ac + Bc * nn + Cc * nn ^ 2) / (Ac + 2 * Bc * nn + 3 * Cc * nn ^ 2) - 1 = (Ac - Cc * nn ^ 2) / (Ac + 2 * Bc * nn + 3 * Cc * nn ^ 2) := by
  field_simp
  ring

end DifferentialRecombinationRateAndIdealityFactor
